import Mathlib

/-!
# Ion cycles for the acidity enthalpy of H₂ and the proton affinity of H

The acidity enthalpy of H₂ and the proton affinity of H are the enthalpies at temperature T of H₂ → H⁺ + H⁻ and H₂⁺ → H + H⁺. Enthalpy is a state function, so each is a sum over three steps; the theorems evaluate these sums algebraically.

The molar energy differences between ground levels are dis (bond dissociation energy of H₂), ion and ionm (adiabatic ionisation energies of H and H₂) and aff (electron affinity of H, positive for bound H⁻). The molar enthalpy increments H(T) − H(0) are inc1 for H, inc2 for H⁺, inc3 for H⁻, inc4 for H₂, inc5 for the free electron and inc6 for H₂⁺. A step's enthalpy is its energy at 0 K plus the increments of its products minus those of its reactants. All these symbols are taken as positive.
-/

open Real

namespace IonCyclesForTheAcidityEnthalpy

/-- The enthalpies of H₂ → 2H and H → H⁺ + e⁻, minus that of H⁻ → H + e⁻, sum to dis + ion − aff plus the increments of H⁺ and H⁻ minus that of H₂. The increments of the H atom and of the electron cancel. -/
theorem acidity_enthalpy_cycle_sum (dis aff ion inc1 inc2 inc3 inc4 inc5 : ℝ) (hdis : 0 < dis) (haff : 0 < aff)
    (hion : 0 < ion) (hinc1 : 0 < inc1) (hinc2 : 0 < inc2) (hinc3 : 0 < inc3)
    (hinc4 : 0 < inc4) (hinc5 : 0 < inc5) :
    dis + 2 * inc1 - inc4 + (ion + inc2 + inc5 - inc1) - (aff + inc1 + inc5 - inc3) = dis + ion - aff + inc2 + inc3 - inc4 := by
  ring

/-- The enthalpies of H₂ → 2H and H → H⁺ + e⁻, minus that of H₂ → H₂⁺ + e⁻, sum to dis + ion − ionm plus the increments of H and H⁺ minus that of H₂⁺. The increments of H₂ and of the electron cancel. -/
theorem proton_affinity_cycle_sum (dis ion ionm inc1 inc2 inc4 inc5 inc6 : ℝ) (hdis : 0 < dis) (hion : 0 < ion)
    (hionm : 0 < ionm) (hinc1 : 0 < inc1) (hinc2 : 0 < inc2) (hinc4 : 0 < inc4)
    (hinc5 : 0 < inc5) (hinc6 : 0 < inc6) :
    dis + 2 * inc1 - inc4 + (ion + inc2 + inc5 - inc1) - (ionm + inc6 + inc5 - inc4) = dis + ion - ionm + inc1 + inc2 - inc6 := by
  ring

end IonCyclesForTheAcidityEnthalpy
